import Mathlib

/-!
# Oxygen pressure and oxygen potential of dissociating steam

Pure steam dissociates, H₂O = H₂ + ½ O₂, into an ideal gas mixture at equilibrium; p0 is the standard pressure. Equilibrium and pH₂ = 2 pO₂ give pO₂/p0 = [K pH₂O/(2p0)]^(2/3), with equilibrium constant K.

In the pressure balance, a is the dissociated fraction, v the total pressure divided by p0, ho = pO₂/p0 and hw = pH₂O/p0.

In the temperature derivative, v is instead the fixed pH₂O/p0, u = 1/T is the inverse temperature and r the gas constant. H1 and S1 are the standard enthalpy and entropy of dissociation, taken as constant, so K = exp(−(H1·u − S1)/r).

For SiC oxidation, written as SiC + 3 H₂O = SiO₂ + CO + 3 H₂ or SiC + (3/2) O₂ = SiO₂ + CO, mH and mO are the chemical potentials of H₂ and O₂. At equilibrium, that of steam is mH + mO/2.
-/

open Real

namespace OxygenPressureAndOxygenPotentialOf

/-- With the partial pressures expressed through the dissociated fraction, the steam pressure plus three times the oxygen pressure equals the total pressure. -/
theorem steam_pressure_plus_three_oxygen_pressures_eq_total (a v ho hw : ℝ) (ha : 0 < a) (hv : 0 < v) (eho : ho = v * (a / 2) / (1 + a / 2))
    (ehw : hw = v * (1 - a) / (1 + a / 2)) :
    hw + 3 * ho = v := by
  subst ehw eho
  field_simp
  ring

/-- At fixed steam partial pressure and constant positive ΔH° and ΔS°, the derivative of ln(pO₂/p0) = (2/3) ln[K pH₂O/(2p0)] with respect to 1/T is −2ΔH°/(3R). -/
theorem deriv_log_oxygen_pressure_wrt_inverse_temperature (v u H1 S1 r : ℝ) (hv : 0 < v) (hu : 0 < u) (hH1 : 0 < H1) (hS1 : 0 < S1) (hr : 0 < r) :
    deriv (fun u ↦ 2 / 3 * log (exp ((-(H1 * u - S1)) / r) * v / 2)) u = (-2) * H1 / (3 * r) := by
  have hder : HasDerivAt (fun u ↦ 2 / 3 * log (exp ((-(H1 * u - S1)) / r) * v / 2)) _ u :=
    (((((((hasDerivAt_id' _).const_mul H1).sub_const S1).fun_neg.div_const r).exp.mul_const v).div_const 2).log (by positivity)).const_mul (2 / 3)
  rw [hder.deriv]
  field_simp

/-- With the chemical potential of steam written as its equilibrium value mH + mO/2, the affinity term 3μ(H₂O) − 3μ(H₂) equals (3/2)μ(O₂). The identity is stated for positive mH and mO. -/
theorem three_steam_minus_three_hydrogen_potentials_eq_three_halves_oxygen (mH mO : ℝ) (hmH : 0 < mH) (hmO : 0 < mO) :
    3 * (mH + mO / 2) - 3 * mH = 3 * mO / 2 := by
  ring

end OxygenPressureAndOxygenPotentialOf
